import Mathlib

/-!
# Pair breaking by rare-earth ions in a superconductor and the de Gennes factor

Rare-earth ions in an s-wave superconductor scatter electrons through a contact potential and contact exchange, treated in the self-consistent Born approximation. Ga and Gb are the potential and exchange scattering energies (ħ times the rates), wbare is the Matsubara frequency expressed as an energy, and dbare is the order parameter. Their disorder-renormalised values are Rr·cos(th) and Rr·sin(th), respectively, which defines the amplitude Rr and angle th. The two Dyson equations relating bare and renormalised values are taken as premises.

Each ion stays in one Russell–Saunders multiplet with orbital angular momentum quantum number Ls, spin quantum number Ss and total J = Ls+Ss, as Hund's rules give for a more than half-filled 4f shell. Within it, the spin equals a times the total angular momentum, where a = [J(J+1)+Ss(Ss+1)−Ls(Ls+1)]/[2J(J+1)] is the Landé factor minus one. Gb is proportional to the de Gennes factor a²J(J+1).
-/

open Real

namespace PairBreakingByRareEarthIons

/-- The Dyson equations for the renormalised frequency and order parameter imply dbare·cos(th) = (wbare + Gb·cos(th))·sin(th). This relation contains the exchange scattering energy Gb, while the potential scattering energy Ga has cancelled. -/
theorem potential_scattering_cancels_from_dyson_equations (Ga Gb Rr th dbare wbare : ℝ) (hGa : 0 < Ga) (hGb : 0 < Gb) (hRr : 0 < Rr) (hth : 0 < th)
    (edbare : dbare = Rr * sin th - (Ga - Gb) / 2 * sin th)
    (ewbare : wbare = Rr * cos th - (Ga + Gb) / 2 * cos th) :
    dbare * cos th = (wbare + Gb * cos th) * sin th := by
  subst ewbare edbare
  ring

/-- For J = Ls + Ss with positive Ls and Ss, the expression for the spin projection factor a, the Landé factor minus one, reduces to Ss/J. -/
theorem spin_projection_factor_eq_spin_over_total_angular_momentum (Ls Ss : ℝ) (hLs : 0 < Ls) (hSs : 0 < Ss) :
    ((Ls + Ss) * (Ls + Ss + 1) + Ss * (Ss + 1) - Ls * (Ls + 1)) / (2 * (Ls + Ss) * (Ls + Ss + 1)) = Ss / (Ls + Ss) := by
  field_simp
  ring

/-- For J = Ls + Ss with positive Ls and Ss, the de Gennes factor a²J(J+1) equals Ss(Ss+1) − Ss·Ls/J. -/
theorem de_gennes_factor_for_maximal_total_angular_momentum (Ls Ss : ℝ) (hLs : 0 < Ls) (hSs : 0 < Ss) :
    (((Ls + Ss) * (Ls + Ss + 1) + Ss * (Ss + 1) - Ls * (Ls + 1)) / (2 * (Ls + Ss) * (Ls + Ss + 1))) ^ 2 * (Ls + Ss) * (Ls + Ss + 1) = Ss * (Ss + 1) - Ss * Ls / (Ls + Ss) := by
  field_simp
  ring

end PairBreakingByRareEarthIons
